import Mathlib

/-!
# Sensitivity of the die yield to defect mean and clustering

The number of fatal defects on a semiconductor die is Poisson distributed about a mean that itself varies from die to die. This varying mean follows a gamma distribution with mean mu > 0 and shape a > 0, so mu is also the average number of fatal defects per die, and 1/a is the squared relative spread of the varying mean. There is no repair, and a die works exactly when it has no fatal defect. The yield, the probability that a die works, is then (1 + mu/a)^(−a), and its natural logarithm is −a · log(1 + mu/a).
-/

open Real

namespace SensitivityOfTheDieYieldTo

/-- At fixed shape a, the derivative of the logarithm of the yield with respect to the mean defect number mu, multiplied by mu, equals −mu/(1 + mu/a). -/
theorem logarithmic_sensitivity_of_yield_to_mean (mu a : ℝ) (hmu : 0 < mu) (ha : 0 < a) :
    mu * deriv (fun mu ↦ (-a) * log (1 + mu / a)) mu = (-mu) / (1 + mu / a) := by
  have hder : HasDerivAt (fun mu ↦ (-a) * log (1 + mu / a)) _ mu :=
    ((((hasDerivAt_id' _).div_const a).const_add 1).log (by positivity)).const_mul (-a)
  rw [hder.deriv]
  field_simp

/-- At fixed mean defect number mu, the derivative of the logarithm of the yield with respect to the shape a equals (mu/a)/(1 + mu/a) − log(1 + mu/a). -/
theorem deriv_log_yield_wrt_shape (mu a : ℝ) (hmu : 0 < mu) (ha : 0 < a) :
    deriv (fun a ↦ (-a) * log (1 + mu / a)) a = mu / a / (1 + mu / a) - log (1 + mu / a) := by
  have hder : HasDerivAt (fun a ↦ (-a) * log (1 + mu / a)) _ a :=
    (hasDerivAt_id' _).fun_neg.fun_mul ((((hasDerivAt_const _ mu).fun_div (hasDerivAt_id' _) (by positivity)).const_add 1).log (by positivity))
  rw [hder.deriv]
  field_simp
  ring

end SensitivityOfTheDieYieldTo
